import Mathlib

/-!
# Origin dependence and scaling of multipole terms in K pre-edge absorption

A nonrelativistic, spinless electron is excited between real orbitals by light of wavevector k and angular frequency ω. The velocity-form amplitude is t0 + i·t1 − t2 + …, with t0 electric dipole (E1), t1 electric quadrupole plus magnetic dipole, and t2 electric octupole plus magnetic quadrupole. Through order k², the oscillator strength is f = t0² + t1² − 2·t0·t2. Moving the origin to a multiplies the amplitude by exp(−is), s = k·a, leaving t0 unchanged and turning t1, t2 into t1s, t2s. The length-form E1 amplitude is (1+et)·t0.

The model excites 1s ∝ exp(−z1·r) to √(1−lam²)·d + lam·p, with normalised d ∝ xy·exp(−z2·r) and p ∝ z·exp(−z2·r). With om = mω/ħ (electron mass m), fps is the orientation-averaged 1s → p dipole oscillator strength. Z scales the nuclear charge. With u = |k|/(z1+z2) and b² = 32·z2²/(5(z1+z2)²), Fx is the orientation-averaged f/fps at u² = x.
-/

open Real

namespace OriginDependenceAndScalingOfMultipole

/-- Under a shift of origin, the square t1² of the electric-quadrupole plus magnetic-dipole amplitude changes by s²·t0² − 2·s·t0·t1. -/
theorem origin_shift_of_squared_first_order_amplitude (t0 t1 s t1s : ℝ) (et1s : t1s = t1 - s * t0) :
    t1s ^ 2 - t1 ^ 2 = s ^ 2 * t0 ^ 2 - 2 * s * t0 * t1 := by
  subst et1s
  ring

/-- The order-k² part of the oscillator strength, t1² − 2·t0·t2, which includes the interference of E1 with the electric octupole and magnetic quadrupole, is unchanged by a shift of origin. -/
theorem second_order_intensity_is_origin_independent (t0 t1 t2 s t1s t2s : ℝ) (et1s : t1s = t1 - s * t0)
    (et2s : t2s = t2 - s * t1 + s ^ 2 * t0 / 2) :
    t1s ^ 2 - 2 * t0 * t2s = t1 ^ 2 - 2 * t0 * t2 := by
  subst et2s et1s
  ring

/-- Multiplying both orbital exponents by Z and the transition frequency by Z² leaves the model's dipole oscillator strength fps unchanged. -/
theorem dipole_strength_invariant_under_charge_scaling (Z z1 z2 om fps : ℝ) (hZ : 0 < Z) (hz1 : 0 < z1) (hz2 : 0 < z2) (hom : 0 < om)
    (efps : fps = 128 * (z1 * z2) ^ 5 / (3 * om * (z1 + z2) ^ 8)) :
    128 * (Z * z1 * Z * z2) ^ 5 / (3 * Z ^ 2 * om * (Z * z1 + Z * z2) ^ 8) = fps := by
  subst efps
  field_simp

/-- For x > 0, the model's relative oscillator strength f/fps at u² = 1/x equals x⁴ times its value at u² = x, with b and lam held fixed. -/
theorem model_strength_at_reciprocal_squared_wavenumber (x b lam Fx : ℝ) (hx : 0 < x) (hb : 0 < b) (hlam : 0 < lam)
    (eFx : Fx = lam ^ 2 / (1 + x) ^ 4 + (1 - lam ^ 2) * b ^ 2 * x / (1 + x) ^ 6) :
    lam ^ 2 / (1 + 1 / x) ^ 4 + (1 - lam ^ 2) * b ^ 2 * (1 / x) / (1 + 1 / x) ^ 6 = x ^ 4 * Fx := by
  subst eFx
  field_simp
  ring

/-- If the length-form E1 amplitude (1+et)·t0 is used in the interference term while t1 and t2 stay in velocity form, a shift of origin changes the order-k² intensity by −et·(s²·t0² − 2·s·t0·t1). -/
theorem origin_dependence_with_length_form_dipole_in_interference (t0 t1 t2 s et t1s t2s : ℝ) (et1s : t1s = t1 - s * t0)
    (et2s : t2s = t2 - s * t1 + s ^ 2 * t0 / 2) :
    t1s ^ 2 - 2 * (1 + et) * t0 * t2s - (t1 ^ 2 - 2 * (1 + et) * t0 * t2) = (-et) * (s ^ 2 * t0 ^ 2 - 2 * s * t0 * t1) := by
  subst et2s et1s
  ring

end OriginDependenceAndScalingOfMultipole
